import Mathlib

/-!
# Gold–platinum interface: electronic heat conductance in the diffuse mismatch model

Heat crosses interfaces between gold (1), platinum (2) and an auxiliary metal (3). The premises are degenerate electrons in isotropic bands, elastic diffuse scattering, and first order in the temperature difference. y1, y2 are Y₁, Y₂, where Y = γTvF is electronic heat capacity per volume times Fermi speed. Electrons cross from 1 to 2 with probability t₁₂ = y2/(y1 + y2), and back with t₂₁ = 1 − t₁₂. Electronic interface resistances are Rᵢⱼ = rᵢ + rⱼ, with rᵢ = 4/Yᵢ. Ta, Tb are the temperatures of electrons arriving from sides 1, 2; conductances refer to Ta − Tb. In the crossing-probability theorem, ga, gb, gc are the resistances R₁₂, R₁₃, R₂₃. In the two lattice theorems they are instead the measured conductances G₁₂, G₁₃, G₂₃, each including the same parallel lattice conductance p. Elsewhere electrons carry all the heat.
-/

open Real

namespace GoldPlatinumInterfaceElectronicHeatConductance

/-- The reciprocal of the diffuse mismatch conductance Y₁Y₂/(4(Y₁ + Y₂)) equals 4/Y₁ + 4/Y₂, with one term for each metal. -/
theorem interface_resistance_is_sum_of_metal_terms (y1 y2 : ℝ) (hy1 : 0 < y1) (hy2 : 0 < y2) :
    1 / (y1 * y2 / (4 * (y1 + y2))) = 4 / y1 + 4 / y2 := by
  field_simp
  ring

/-- Multiply each partial derivative of the crossing probability t₁₂ = (R₁₂ + R₁₃ − R₂₃)/(2R₁₂) by the resistance with respect to which it is taken. The squares of the three products add up to ((R₁₃ − R₂₃)² + R₁₃² + R₂₃²)/(4R₁₂²). -/
theorem crossing_probability_sum_of_squared_sensitivities (ga gb gc : ℝ) (hga : 0 < ga) (hgb : 0 < gb) (hgc : 0 < gc) :
    (ga * deriv (fun ga ↦ (ga + gb - gc) / (2 * ga)) ga) ^ 2 + (gb * deriv (fun gb ↦ (ga + gb - gc) / (2 * ga)) gb) ^ 2 + (gc * deriv (fun gc ↦ (ga + gb - gc) / (2 * ga)) gc) ^ 2 = ((gb - gc) ^ 2 + gb ^ 2 + gc ^ 2) / (4 * ga ^ 2) := by
  have hder1 : HasDerivAt (fun ga ↦ (ga + gb - gc) / (2 * ga)) _ ga :=
    (((hasDerivAt_id' _).add_const gb).sub_const gc).fun_div ((hasDerivAt_id' _).const_mul 2) (by positivity)
  have hder2 : HasDerivAt (fun gb ↦ (ga + gb - gc) / (2 * ga)) _ gb :=
    (((hasDerivAt_id' _).const_add ga).sub_const gc).div_const (2 * ga)
  have hder3 : HasDerivAt (fun gc ↦ (ga + gb - gc) / (2 * ga)) _ gc :=
    ((hasDerivAt_id' _).const_sub (ga + gb)).div_const (2 * ga)
  rw [hder1.deriv, hder2.deriv, hder3.deriv]
  field_simp
  ring

/-- Gold's resistance term r₁ = (R₁₂ + R₁₃ − R₂₃)/2, with Rᵢⱼ = 1/(Gᵢⱼ − p), has the derivative (1/G₁₂² + 1/G₁₃² − 1/G₂₃²)/2 with respect to the lattice conductance p at p = 0. -/
theorem gold_resistance_derivative_in_lattice_conductance (ga gb gc : ℝ) (hga : 0 < ga) (hgb : 0 < gb) (hgc : 0 < gc) (hne : ga - 0 ≠ 0)
    (hne1 : gb - 0 ≠ 0) (hne2 : gc - 0 ≠ 0) :
    deriv (fun p ↦ (1 / (ga - p) + 1 / (gb - p) - 1 / (gc - p)) / 2) 0 = (1 / ga ^ 2 + 1 / gb ^ 2 - 1 / gc ^ 2) / 2 := by
  have hder : HasDerivAt (fun p ↦ (1 / (ga - p) + 1 / (gb - p) - 1 / (gc - p)) / 2) _ 0 :=
    ((((hasDerivAt_const _ 1).fun_div ((hasDerivAt_id' _).const_sub ga) (by positivity)).fun_add ((hasDerivAt_const _ 1).fun_div ((hasDerivAt_id' _).const_sub gb) (by positivity))).fun_sub ((hasDerivAt_const _ 1).fun_div ((hasDerivAt_id' _).const_sub gc) (by positivity))).div_const 2
  rw [hder.deriv]
  ring

/-- Platinum's resistance term r₂ = (R₁₂ + R₂₃ − R₁₃)/2, with Rᵢⱼ = 1/(Gᵢⱼ − p), has the derivative (1/G₁₂² + 1/G₂₃² − 1/G₁₃²)/2 with respect to the lattice conductance p at p = 0. -/
theorem platinum_resistance_derivative_in_lattice_conductance (ga gb gc : ℝ) (hga : 0 < ga) (hgb : 0 < gb) (hgc : 0 < gc) (hne : ga - 0 ≠ 0)
    (hne1 : gc - 0 ≠ 0) (hne2 : gb - 0 ≠ 0) :
    deriv (fun p ↦ (1 / (ga - p) + 1 / (gc - p) - 1 / (gb - p)) / 2) 0 = (1 / ga ^ 2 + 1 / gc ^ 2 - 1 / gb ^ 2) / 2 := by
  have hder : HasDerivAt (fun p ↦ (1 / (ga - p) + 1 / (gc - p) - 1 / (gb - p)) / 2) _ 0 :=
    ((((hasDerivAt_const _ 1).fun_div ((hasDerivAt_id' _).const_sub ga) (by positivity)).fun_add ((hasDerivAt_const _ 1).fun_div ((hasDerivAt_id' _).const_sub gc) (by positivity))).fun_sub ((hasDerivAt_const _ 1).fun_div ((hasDerivAt_id' _).const_sub gb) (by positivity))).div_const 2
  rw [hder.deriv]
  ring

/-- The temperature of the electrons leaving the interface into the gold, written as a reflected part (1 − t₁₂)Ta plus a transmitted part t₂₁(Y₂/Y₁)Tb, equals the mean of Ta and Tb with weights Y₁ and Y₂. -/
theorem outgoing_temperature_is_weighted_mean (y1 y2 Ta Tb : ℝ) (hy1 : 0 < y1) (hy2 : 0 < y2) (hTa : 0 < Ta) (hTb : 0 < Tb) :
    (1 - y2 / (y1 + y2)) * Ta + y1 / (y1 + y2) * (y2 / y1) * Tb = (y1 * Ta + y2 * Tb) / (y1 + y2) := by
  field_simp
  ring

/-- With the local temperature on each side taken as the average of its incoming and outgoing electron temperatures, the step between the two local temperatures is (Ta − Tb)/2. -/
theorem local_temperature_step_is_half_incoming_step (y1 y2 Ta Tb : ℝ) (hy1 : 0 < y1) (hy2 : 0 < y2) (hTa : 0 < Ta) (hTb : 0 < Tb) :
    (Ta + (1 - y2 / (y1 + y2)) * Ta + y1 / (y1 + y2) * (y2 / y1) * Tb) / 2 - (Tb + (1 - y1 / (y1 + y2)) * Tb + y2 / (y1 + y2) * (y1 / y2) * Ta) / 2 = (Ta - Tb) / 2 := by
  field_simp
  ring

end GoldPlatinumInterfaceElectronicHeatConductance
